import Mathlib

/-!
# Sensitivity of Electron Temperature in a Cylindrical Discharge

A steady, electropositive discharge with uniform bulk density fills a cylinder of radius a and length b. Singly charged ions are made by single-step electron impact and lost only at the walls, which they approach at the Bohm speed. The ratio of sheath-edge to bulk density is p at the two end faces and q at the side wall, both fixed. The electron temperature t and the ionisation energy w are in volts, and x = w/t. The ionisation rate coefficient is a constant prefactor times exp(−w/t). The product of this prefactor, the neutral density and the effective length ab/(2(ap + bq)) is g. For a fixed ion mass, the balance of ion production and loss reads F = ln g − w/t − ½ ln t = constant, with g and t as numerical values in fixed units.
-/

open Real

namespace SensitivityOfElectronTemperatureInA

/-- The volume of the cylinder divided by its wall area, with the end faces weighted by p and the side wall by q, equals the effective length ab/(2(ap + bq)). -/
theorem volume_div_weighted_wall_area_eq_effective_length (a b p q : ℝ) (ha : 0 < a) (hb : 0 < b) (hp : 0 < p) (hq : 0 < q) :
    π * a ^ 2 * b / (2 * π * a ^ 2 * p + 2 * π * a * b * q) = a * b / (2 * (a * p + b * q)) := by
  field_simp

/-- The logarithmic derivative of the effective length with respect to ln a, at fixed b, equals bq/(ap + bq), the side wall's share of the ion loss. -/
theorem effective_length_log_sensitivity_to_radius (a b p q : ℝ) (ha : 0 < a) (hb : 0 < b) (hp : 0 < p) (hq : 0 < q) :
    a * deriv (fun a ↦ log (a * b / (2 * (a * p + b * q)))) a = b * q / (a * p + b * q) := by
  have hder : HasDerivAt (fun a ↦ log (a * b / (2 * (a * p + b * q)))) _ a :=
    (((hasDerivAt_id' _).mul_const b).fun_div ((((hasDerivAt_id' _).mul_const p).add_const (b * q)).const_mul 2) (by positivity)).log (by positivity)
  rw [hder.deriv]
  field_simp
  ring

/-- The logarithmic derivative of the effective length with respect to ln b, at fixed a, equals ap/(ap + bq), the end faces' share of the ion loss. -/
theorem effective_length_log_sensitivity_to_length (a b p q : ℝ) (ha : 0 < a) (hb : 0 < b) (hp : 0 < p) (hq : 0 < q) :
    b * deriv (fun b ↦ log (a * b / (2 * (a * p + b * q)))) b = a * p / (a * p + b * q) := by
  have hder : HasDerivAt (fun b ↦ log (a * b / (2 * (a * p + b * q)))) _ b :=
    (((hasDerivAt_id' _).const_mul a).fun_div ((((hasDerivAt_id' _).mul_const q).const_add (a * p)).const_mul 2) (by positivity)).log (by positivity)
  rw [hder.deriv]
  field_simp
  ring

/-- The ratio −(g ∂F/∂g)/(t ∂F/∂t), which implicit differentiation of the balance gives for ∂ln t/∂ln g at fixed w, equals −1/(w/t − 1/2). -/
theorem temperature_log_sensitivity_to_rate_product (w t g : ℝ) (hw : 0 < w) (ht : 0 < t) (hg : 0 < g)
    (hne : t * deriv (fun t ↦ log g - w / t - log t / 2) t ≠ 0) (hne1 : w / t - 1 / 2 ≠ 0) :
    (-(g * deriv (fun g ↦ log g - w / t - log t / 2) g)) / (t * deriv (fun t ↦ log g - w / t - log t / 2) t) = (-1) / (w / t - 1 / 2) := by
  have hder1 : HasDerivAt (fun g ↦ log g - w / t - log t / 2) _ g :=
    (((hasDerivAt_id' _).log (by positivity)).sub_const (w / t)).sub_const (log t / 2)
  have hder2 : HasDerivAt (fun t ↦ log g - w / t - log t / 2) _ t :=
    (((hasDerivAt_const _ w).fun_div (hasDerivAt_id' _) (by positivity)).const_sub (log g)).fun_sub (((hasDerivAt_id' _).log (by positivity)).div_const 2)
  rw [hder1.deriv, hder2.deriv]
  field_simp
  ring

/-- The ratio −(w ∂F/∂w)/(t ∂F/∂t), which implicit differentiation of the balance gives for ∂ln t/∂ln w at fixed g, equals (w/t)/(w/t − 1/2). -/
theorem temperature_log_sensitivity_to_ionisation_energy (w t g : ℝ) (hw : 0 < w) (ht : 0 < t) (hg : 0 < g)
    (hne : t * deriv (fun t ↦ log g - w / t - log t / 2) t ≠ 0) (hne1 : w / t - 1 / 2 ≠ 0) :
    (-(w * deriv (fun w ↦ log g - w / t - log t / 2) w)) / (t * deriv (fun t ↦ log g - w / t - log t / 2) t) = w / t / (w / t - 1 / 2) := by
  have hder1 : HasDerivAt (fun w ↦ log g - w / t - log t / 2) _ w :=
    (((hasDerivAt_id' _).div_const t).const_sub (log g)).sub_const (log t / 2)
  have hder2 : HasDerivAt (fun t ↦ log g - w / t - log t / 2) _ t :=
    (((hasDerivAt_const _ w).fun_div (hasDerivAt_id' _) (by positivity)).const_sub (log g)).fun_sub (((hasDerivAt_id' _).log (by positivity)).div_const 2)
  rw [hder1.deriv, hder2.deriv]
  field_simp
  ring

/-- The sensitivity −1/(x − 1/2) of ln t to ln g, differentiated with respect to x and multiplied by dx/d ln g = x/(x − 1/2), gives x/(x − 1/2)³. This is the second derivative of ln t with respect to ln g at fixed w. -/
theorem temperature_second_log_derivative_in_rate_product (x : ℝ) (hx : 0 < x) (hne : x - 1 / 2 ≠ 0) (hne1 : (x - 1 / 2) ^ 3 ≠ 0) :
    x / (x - 1 / 2) * deriv (fun x ↦ (-1) / (x - 1 / 2)) x = x / (x - 1 / 2) ^ 3 := by
  have hder : HasDerivAt (fun x ↦ (-1) / (x - 1 / 2)) _ x :=
    (hasDerivAt_const _ (-1)).fun_div ((hasDerivAt_id' _).sub_const (1 / 2)) hne
  rw [hder.deriv]
  field_simp
  ring

end SensitivityOfElectronTemperatureInA
